import Mathlib

/-!
# Viscous capillary rise in a vertical slot

A liquid rises by capillarity from a bath into a vertical parallel slot of width w. Friction is that of developed plane Poiseuille flow, and the front speed v follows the viscous law, in which capillary pressure less weight balances friction and the rate of change of momentum is neglected.

H is the height of the slot's upper lip above the bath level, sig the surface tension, ct the cosine of the contact angle, rho the density, mu the viscosity and gr the gravitational acceleration. x is the height of the front above the bath level, a = 2·sig·ct/(rho·w) the capillary pressure divided by the density, and tau = rho·w²/(12·mu) the viscous time. The viscous law then reads x·v = tau·(a − gr·x). The time derivative of x·v is its derivative with respect to x, times v.
-/

open Real

namespace ViscousCapillaryRiseInAVertical

/-- At the slot width sig·ct/(rho·gr·H), half the width at which the viscous front speed at the lip vanishes, this speed equals sig²·ct²/(12·mu·rho·gr·H²). -/
theorem viscous_lip_speed_at_half_limiting_width (H sig ct rho gr mu : ℝ) (hH : 0 < H) (hsig : 0 < sig) (hct : 0 < ct) (hrho : 0 < rho)
    (hgr : 0 < gr) (hmu : 0 < mu) :
    (sig * ct / (rho * gr * H)) ^ 2 * (2 * sig * ct / (sig * ct / (rho * gr * H)) - rho * gr * H) / (12 * mu * H) = sig ^ 2 * ct ^ 2 / (12 * mu * rho * gr * H ^ 2) := by
  field_simp
  ring

/-- Under the viscous law, the negative of the time derivative of x·v, divided by the net drive a − gr·x, equals gr·tau²/x wherever the net drive is not zero. -/
theorem neglected_inertia_relative_to_net_drive (gr tau a x : ℝ) (hgr : 0 < gr) (htau : 0 < tau) (ha : 0 < a) (hx : 0 < x)
    (hne : a - gr * x ≠ 0) :
    (-deriv (fun x ↦ tau * (a - gr * x)) x) * (tau * (a - gr * x) / x) / (a - gr * x) = gr * tau ^ 2 / x := by
  have hder : HasDerivAt (fun x ↦ tau * (a - gr * x)) _ x :=
    (((hasDerivAt_id' _).const_mul gr).const_sub a).const_mul tau
  rw [hder.deriv]
  field_simp

end ViscousCapillaryRiseInAVertical
